import Mathlib

/-!
# Thermal carriers and lithium compensation in a reverse-biased p-type region

Lithium donors drift through a p-type region of width w under the voltage v. The position x is measured from the positive, lithium-rich contact. Electron–hole pairs are generated at the uniform rate g per volume and time. Recombination, carrier diffusion and injection at the contacts are neglected, and carriers drift in the uniform field v/w, also called field. The mobilities of electrons and holes are un and up, and their number densities at x are ns and ps.

The compensation error is the lithium density minus the acceptor density na. Neutrality makes it equal to the electron density minus the hole density. Where lithium is still adjusting, us is the compensation error and s the electron density minus the hole density; the factor k scales both.
-/

open Real

namespace ThermalCarriersAndLithiumCompensationIn

/-- For the electron density g(w − x)/(un·v/w), the electron drift flux, counted positive towards +x, has the x-derivative g. -/
theorem electron_flux_gradient_eq_generation_rate (x w g un v : ℝ) (hx : 0 < x) (hw : 0 < w) (hg : 0 < g) (hun : 0 < un) (hv : 0 < v) :
    -deriv (fun x ↦ un * (v / w) * (g * (w - x) / (un * (v / w)))) x = g := by
  have hder : HasDerivAt (fun x ↦ un * (v / w) * (g * (w - x) / (un * (v / w)))) _ x :=
    ((((hasDerivAt_id' _).const_sub w).const_mul g).div_const (un * (v / w))).const_mul (un * (v / w))
  rw [hder.deriv]
  field_simp

/-- For the hole density g·x/(up·v/w), the hole drift flux towards +x has the x-derivative g. -/
theorem hole_flux_gradient_eq_generation_rate (x w g up v : ℝ) (hx : 0 < x) (hw : 0 < w) (hg : 0 < g) (hup : 0 < up) (hv : 0 < v) :
    deriv (fun x ↦ up * (v / w) * (g * x / (up * (v / w)))) x = g := by
  have hder : HasDerivAt (fun x ↦ up * (v / w) * (g * x / (up * (v / w)))) _ x :=
    (((hasDerivAt_id' _).const_mul g).div_const (up * (v / w))).const_mul (up * (v / w))
  rw [hder.deriv]
  field_simp

/-- The magnitudes of the electron and hole drift fluxes at x add up to g·w. -/
theorem sum_of_carrier_fluxes_eq_generation_times_width (x w g un up v field ns ps : ℝ) (hx : 0 < x) (hw : 0 < w) (hg : 0 < g) (hun : 0 < un)
    (hup : 0 < up) (hv : 0 < v) (efield : field = v / w)
    (ens : ns = g * (w - x) / (un * field)) (eps : ps = g * x / (up * field)) :
    un * field * ns + up * field * ps = g * w := by
  subst eps ens efield
  field_simp
  ring

/-- The product of the lithium density na + k·us and the net charge density in elementary charges, k·us − k·s, has the derivative na(us − s) with respect to k at k = 0. -/
theorem lithium_relaxation_product_first_order (na us s : ℝ) (hna : 0 < na) (hus : 0 < us) (hs : 0 < s) :
    deriv (fun k ↦ (na + k * us) * (k * us - k * s)) 0 = na * (us - s) := by
  have hder : HasDerivAt (fun k ↦ (na + k * us) * (k * us - k * s)) _ 0 :=
    (((hasDerivAt_id' _).mul_const us).const_add na).fun_mul (((hasDerivAt_id' _).mul_const us).fun_sub ((hasDerivAt_id' _).mul_const s))
  rw [hder.deriv]
  ring

/-- The compensation error (g·w/v)((w − x)/un − x/up) is zero at x = w·up/(un + up). -/
theorem compensation_error_zero_at_crossing_point (w g un up v : ℝ) (hw : 0 < w) (hg : 0 < g) (hun : 0 < un) (hup : 0 < up) (hv : 0 < v) :
    g * w / v * ((w - w * up / (un + up)) / un - w * up / (un + up) / up) = 0 := by
  field_simp
  ring

end ThermalCarriersAndLithiumCompensationIn
